import Mathlib

/-!
# Steady states and the Hatano–Sasa variable of a driven overdamped particle

An overdamped particle (friction coefficient gam, bet = 1/k_BT, diffusion coefficient Dif = 1/(bet·gam)) has position x in a frame moving at velocity v through a liquid. Its drift is force/gam − v, and φ = −ln(steady density).

On a circle, pring = (1+(lam/2)·cos x)/(2π) is an example steady density with control parameter lam, J0 a constant current, and Aring the drift.

In a harmonic trap of stiffness kap centred at x = 0, Adr is the drift, trs = gam/kap the relaxation time, and φ = bet·kap·z²/2 + ln(2π/(bet·kap))/2, with z = x+v·trs. From a steady start, v rises with constant acceleration acc for a duration tau; sred = tau/trs. The mean of z at time t is mlag. The ramp integral Y = ∫acc·(∂φ/∂v)dt has mean Ymean, with sudden limit Ysts = bet·gam·trs·(acc·tau)²/2. Closed forms for φ, mlag and Y's mean and variance are taken as given.
-/

open Real

namespace SteadyStatesAndTheHatanoSasa

/-- On the circle, with the drift Aring = J0/pring − Dif·∂φ/∂x, the probability current Aring·pring − Dif·∂pring/∂x equals the constant J0 wherever pring is nonzero. -/
theorem ring_current_is_constant (x gam bet J0 lam Dif pring Aring : ℝ) (hgam : 0 < gam) (hbet : 0 < bet) (hJ0 : 0 < J0)
    (hlam : 0 < lam) (hne : pring ≠ 0) (eDif : Dif = 1 / (bet * gam))
    (epring : pring = (1 + lam * cos x / 2) / (2 * π))
    (eAring : Aring = J0 / pring - Dif * deriv (fun x ↦ -log ((1 + lam * cos x / 2) / (2 * π))) x) :
    Aring * pring - Dif * deriv (fun x ↦ (1 + lam * cos x / 2) / (2 * π)) x = J0 := by
  subst eAring epring eDif
  have hder1 : HasDerivAt (fun x ↦ -log ((1 + lam * cos x / 2) / (2 * π))) _ x :=
    ((((((hasDerivAt_id' _).cos.const_mul lam).div_const 2).const_add 1).div_const (2 * π)).log (by positivity)).fun_neg
  have hder2 : HasDerivAt (fun x ↦ (1 + lam * cos x / 2) / (2 * π)) _ x :=
    ((((hasDerivAt_id' _).cos.const_mul lam).div_const 2).const_add 1).div_const (2 * π)
  rw [hder1.deriv, hder2.deriv]
  grind

/-- On the circle, with the drift Aring = J0/pring − Dif·∂φ/∂x and pring nonzero, the force gam·(Aring + v) is the sum of the housekeeping term gam·(J0/pring + v) and the excess term −k_BT·∂φ/∂x. -/
theorem ring_force_splits_into_housekeeping_and_excess (x v gam bet J0 lam Dif pring Aring : ℝ) (hgam : 0 < gam) (hbet : 0 < bet) (hJ0 : 0 < J0)
    (hlam : 0 < lam) (hne : pring ≠ 0) (eDif : Dif = 1 / (bet * gam))
    (epring : pring = (1 + lam * cos x / 2) / (2 * π))
    (eAring : Aring = J0 / pring - Dif * deriv (fun x ↦ -log ((1 + lam * cos x / 2) / (2 * π))) x) :
    gam * (Aring + v) = gam * (J0 / pring + v) - deriv (fun x ↦ -log ((1 + lam * cos x / 2) / (2 * π))) x / bet := by
  subst eAring epring eDif
  have hder : HasDerivAt (fun x ↦ -log ((1 + lam * cos x / 2) / (2 * π))) _ x :=
    ((((((hasDerivAt_id' _).cos.const_mul lam).div_const 2).const_add 1).div_const (2 * π)).log (by positivity)).fun_neg
  rw [hder.deriv]
  field_simp
  ring

/-- In the moving harmonic trap, with the drift Adr = −kap·x/gam − v, one has Dif·∂φ/∂x = −Adr. That is, the local mean velocity Adr + Dif·∂φ/∂x of the Gaussian steady density is zero. -/
theorem trap_steady_local_velocity_vanishes (x v kap gam bet Adr Dif : ℝ) (hkap : 0 < kap) (hgam : 0 < gam) (hbet : 0 < bet)
    (eAdr : Adr = (-kap) * x / gam - v) (eDif : Dif = 1 / (bet * gam)) :
    Dif * deriv (fun x ↦ bet * kap * (x + v * (gam / kap)) ^ 2 / 2 + log (2 * π / (bet * kap)) / 2) x = -Adr := by
  subst eDif eAdr
  have hder : HasDerivAt (fun x ↦ bet * kap * (x + v * (gam / kap)) ^ 2 / 2 + log (2 * π / (bet * kap)) / 2) _ x :=
    (((((hasDerivAt_id' _).add_const (v * (gam / kap))).fun_pow 2).const_mul (bet * kap)).div_const 2).add_const (log (2 * π / (bet * kap)) / 2)
  rw [hder.deriv]
  grind

/-- In the harmonic trap, the derivative of φ with respect to the trap speed v at fixed x is bet·gam·(x + v·trs). -/
theorem trap_phi_derivative_in_speed (x v kap gam bet trs : ℝ) (hkap : 0 < kap) (hgam : 0 < gam) (hbet : 0 < bet)
    (etrs : trs = gam / kap) :
    deriv (fun v ↦ bet * kap * (x + v * (gam / kap)) ^ 2 / 2 + log (2 * π / (bet * kap)) / 2) v = bet * gam * (x + v * trs) := by
  subst etrs
  have hder : HasDerivAt (fun v ↦ bet * kap * (x + v * (gam / kap)) ^ 2 / 2 + log (2 * π / (bet * kap)) / 2) _ v :=
    ((((((hasDerivAt_id' _).mul_const (gam / kap)).const_add x).fun_pow 2).const_mul (bet * kap)).div_const 2).add_const (log (2 * π / (bet * kap)) / 2)
  rw [hder.deriv]
  grind

/-- For the linear speed ramp, the mean lag mlag = acc·trs²·(1 − exp(−t/trs)) satisfies d(mlag)/dt = −mlag/trs + trs·acc. -/
theorem ramp_lag_solves_relaxation_equation (t kap gam acc trs mlag : ℝ) (ht : 0 < t) (hkap : 0 < kap) (hgam : 0 < gam)
    (hacc : 0 < acc) (etrs : trs = gam / kap)
    (emlag : mlag = acc * trs ^ 2 * (1 - exp ((-t) / trs))) :
    deriv (fun t ↦ acc * (gam / kap) ^ 2 * (1 - exp ((-t) / (gam / kap)))) t = (-mlag) / trs + trs * acc := by
  subst emlag etrs
  have hder : HasDerivAt (fun t ↦ acc * (gam / kap) ^ 2 * (1 - exp ((-t) / (gam / kap)))) _ t :=
    (((hasDerivAt_id' _).fun_neg.div_const (gam / kap)).exp.const_sub 1).const_mul (acc * (gam / kap) ^ 2)
  rw [hder.deriv]
  field_simp
  ring

/-- The expression b²·C₀·t_c/tau for the slow-driving bound on the mean of Y equals 2·Ysts/sred when the speed change is b = acc·tau, the correlation amplitude is C₀ = bet·gam·trs and the memory time is t_c = trs. -/
theorem slow_driving_bound_in_terms_of_reduced_duration (kap gam bet acc tau trs Ysts sred : ℝ) (hkap : 0 < kap) (hgam : 0 < gam)
    (hbet : 0 < bet) (hacc : 0 < acc) (htau : 0 < tau) (etrs : trs = gam / kap)
    (eYsts : Ysts = bet * gam * trs * (acc * tau) ^ 2 / 2) (esred : sred = tau / trs) :
    (acc * tau) ^ 2 * (bet * gam * trs) * trs / tau = 2 * Ysts / sred := by
  subst esred eYsts etrs
  field_simp

/-- For the linear speed ramp, the expression (bet·gam·acc)²·(k_BT/kap)·2·trs²·(sred − 1 + exp(−sred)) for the variance of Y equals twice the mean Ymean = 2·Ysts·(sred − 1 + exp(−sred))/sred². -/
theorem ramp_variance_eq_twice_mean (kap gam bet acc tau trs Ysts sred Ymean : ℝ) (hkap : 0 < kap) (hgam : 0 < gam)
    (hbet : 0 < bet) (hacc : 0 < acc) (htau : 0 < tau) (etrs : trs = gam / kap)
    (eYsts : Ysts = bet * gam * trs * (acc * tau) ^ 2 / 2) (esred : sred = tau / trs)
    (eYmean : Ymean = 2 * Ysts * (sred - 1 + exp (-sred)) / sred ^ 2) :
    (bet * gam * acc) ^ 2 / (bet * kap) * 2 * trs ^ 2 * (sred - 1 + exp (-sred)) = 2 * Ymean := by
  subst eYmean esred eYsts etrs
  field_simp

end SteadyStatesAndTheHatanoSasa
